import Mathlib

/-!
# Bound-state condition for an electron in two delta wells

An electron of mass m moves in one dimension in the potential −g δ(x) − ζ g δ(x − d). With ℓ = ħ²/(mg) and ε = g/ℓ, write a bound-state energy as E = −(ε/2)(1 + u)². Matching slopes at the wells gives the eigenvalue condition u(1 + u − ζ) = ζ s² exp(−2Ru), where R = d/ℓ and s = exp(−R). Define Z(u) = u(1 + u)/(u + s² exp(−2Ru)).

In the theorems, Rr is the dimensionless separation R, ss is s, and us is u, the wavefunction's decay constant in units of 1/ℓ, minus one. The symbol ws is w = s² exp(−2Ru), and Zs is Z(u), a value of the strength ratio ζ of the second well to the first. Rr, ss and us are taken as arbitrary positive reals.
-/

open Real

namespace BoundStateConditionForAnElectron

/-- For u > 0, the strength ratio ζ = Z(u) = u(1 + u)/(u + w), with w = s² exp(−2Ru), satisfies the eigenvalue condition u(1 + u − ζ) = ζw. -/
theorem strength_ratio_satisfies_eigenvalue_condition (Rr ss us ws Zs : ℝ) (hRr : 0 < Rr) (hss : 0 < ss) (hus : 0 < us)
    (ews : ws = ss ^ 2 * exp ((-2) * Rr * us)) (eZs : Zs = us * (1 + us) / (us + ws)) :
    us * (1 + us - Zs) = Zs * ws := by
  subst eZs ews
  field_simp
  ring

/-- For u > 0, the derivative of the strength ratio Z with respect to u, at fixed R and s, obeys Z′(u)(u + w)² = u² + w[1 + 2u + 2Ru(1 + u)], with w = s² exp(−2Ru). -/
theorem derivative_of_strength_ratio (Rr ss us ws : ℝ) (hRr : 0 < Rr) (hss : 0 < ss) (hus : 0 < us)
    (ews : ws = ss ^ 2 * exp ((-2) * Rr * us)) :
    deriv (fun us ↦ us * (1 + us) / (us + ss ^ 2 * exp ((-2) * Rr * us))) us * (us + ws) ^ 2 = us ^ 2 + ws * (1 + 2 * us + 2 * Rr * us * (1 + us)) := by
  subst ews
  have hder : HasDerivAt (fun us ↦ us * (1 + us) / (us + ss ^ 2 * exp ((-2) * Rr * us))) _ us :=
    ((hasDerivAt_id' _).fun_mul ((hasDerivAt_id' _).const_add 1)).fun_div ((hasDerivAt_id' _).fun_add (((hasDerivAt_id' _).const_mul ((-2) * Rr)).exp.const_mul (ss ^ 2))) (by positivity)
  rw [hder.deriv]
  field_simp
  ring

end BoundStateConditionForAnElectron
